import Mathlib

/-!
# Logarithmic deactivation of antimony in strained silicon: how errors in reference densities and temperature enter the fit

Metastable antimony in strained silicon deactivates by first-order steps with attempt rate f and energies spread uniformly from E_min to E_max. The surviving fraction S = (n − n_s)/(n₀ − n_s) (n: active density; n₀ initial, n_s stable) is fitted at two temperatures by the logarithmic law S = a − kT(g + bℓ), ℓ being centred log time. Then E_max = a/b, E_min = (a − 1)/b, and ln f is g/b plus a constant.

In the E_min theorems, u = a, v = b, and wrong n₀ or n_s turns S into pS + r, hence a into pa + r and b into pb.

In the derivative theorem, x and y are kT at the lower and higher temperature, u and v the mean fractions there, p and r the measured slopes −dS/dℓ, and Bs and Gs the least-squares b and g.
-/

open Real

namespace LogarithmicDeactivationOfAntimonyInStrained

/-- For positive u, v, p and r, replacing a = u by pu + r and b = v by pv turns E_min into the original E_max = u/v minus (1 − r)/p times the original width 1/v of the energy range. -/
theorem e_min_under_affine_change_of_fractions (u v p r : ℝ) (hu : 0 < u) (hv : 0 < v) (hp : 0 < p) (hr : 0 < r) :
    (p * u + r - 1) / (p * v) = u / v - (1 - r) / (p * v) := by
  field_simp
  ring

/-- For positive u, v and p, a change of the fractions with scale p and offset 1 − p, the form produced by an error in the stable density n_s, leaves E_min = (u − 1)/v unchanged. -/
theorem e_min_unchanged_by_stable_density_error (u v p : ℝ) (hu : 0 < u) (hv : 0 < v) (hp : 0 < p) :
    (p * u + (1 - p) - 1) / (p * v) = (u - 1) / v := by
  field_simp
  ring

/-- At fixed x, mean fractions and slopes, all positive, and for positive y ≠ x, the derivative of the fitted ratio g/b (ln f up to a constant) with respect to the thermal energy y is [−Gs/(y − x) − (Gs/Bs)(r − 2·Bs·y)/(x² + y²)]/Bs. -/
theorem deriv_log_attempt_rate_wrt_higher_thermal_energy (x y u v p r Bs Gs : ℝ) (hx : 0 < x) (hy : 0 < y) (hu : 0 < u) (hv : 0 < v) (hp : 0 < p)
    (hr : 0 < r) (hne : y - x ≠ 0) (eBs : Bs = (x * p + y * r) / (x ^ 2 + y ^ 2))
    (eGs : Gs = (u - v) / (y - x)) :
    deriv (fun y ↦ (u - v) / (y - x) / ((x * p + y * r) / (x ^ 2 + y ^ 2))) y = ((-Gs) / (y - x) - Gs / Bs * (r - 2 * Bs * y) / (x ^ 2 + y ^ 2)) / Bs := by
  subst eGs eBs
  have hder : HasDerivAt (fun y ↦ (u - v) / (y - x) / ((x * p + y * r) / (x ^ 2 + y ^ 2))) _ y :=
    ((hasDerivAt_const _ (u - v)).fun_div ((hasDerivAt_id' _).sub_const x) hne).fun_div ((((hasDerivAt_id' _).mul_const r).const_add (x * p)).fun_div (((hasDerivAt_id' _).fun_pow 2).const_add (x ^ 2)) (by positivity)) (by positivity)
  rw [hder.deriv]
  field_simp
  ring

end LogarithmicDeactivationOfAntimonyInStrained
